import Mathlib

/-!
# Slopes of hydroxide pressure over Ru and RuO₂ with defects

A solid MOₓ reacts with steam and O₂ to form the vapour MOₐ(OH)_b; x, a and b are these formula coefficients. The other results concern RuO₂(OH)₂ in an ideal gas, in equilibrium with Ru or RuO₂ at fixed temperature and steam pressure. RuO₂ has oxygen vacancies and Ru dissolves interstitial oxygen (one site per Ru); the defects are neutral, random and non-interacting.

s is √(p_O₂/p₀), with p₀ the O₂ pressure at which defect-free Ru and RuO₂ would coexist. kv is exp(−f_v/k_BT) and ki is exp(−f_i/k_BT), where f_v and f_i are the free energies, without mixing entropy, of moving one oxygen atom from RuO₂ into O₂ gas at p₀ and from this gas into Ru. Sox and Smet are the slopes d ln p_h/d ln p_O₂ over RuO₂ and Ru, with p_h the hydroxide pressure.
-/

open Real

namespace SlopesOfHydroxidePressureOverRu

/-- Oxygen atoms balance when one MOₓ, b/2 H₂O and (a + b/2 − x)/2 O₂ form one MOₐ(OH)_b. -/
theorem hydroxide_formation_oxygen_balance (x a b : ℝ) (hx : 0 < x) (ha : 0 < a) (hb : 0 < b) :
    x + b / 2 + 2 * ((a + b / 2 - x) / 2) = a + b := by
  ring

/-- If ln p_h over Ru varies with s as 3 ln s − ln(1 + ki·s), its slope against ln p_O₂ is 3/2 minus half the dissolved oxygen content per Ru, ki·s/(1 + ki·s). -/
theorem hydroxide_slope_over_metal_with_dissolved_oxygen (s ki Smet : ℝ) (hs : 0 < s) (hki : 0 < ki)
    (eSmet : Smet = s * deriv (fun s ↦ 3 * log s - log (1 + ki * s)) s / 2) :
    Smet = 3 / 2 - ki * s / (1 + ki * s) / 2 := by
  subst eSmet
  have hder : HasDerivAt (fun s ↦ 3 * log s - log (1 + ki * s)) _ s :=
    (((hasDerivAt_id' _).log (by positivity)).const_mul 3).fun_sub ((((hasDerivAt_id' _).const_mul ki).const_add 1).log (by positivity))
  rw [hder.deriv]
  field_simp

/-- If ln p_h over RuO₂ varies with s as ln s − 2 ln(1 + kv/s), its slope against ln p_O₂ is 1/2 plus the vacant fraction of oxygen sites, kv/(kv + s). -/
theorem hydroxide_slope_over_oxide_with_vacancies (s kv Sox : ℝ) (hs : 0 < s) (hkv : 0 < kv)
    (eSox : Sox = s * deriv (fun s ↦ log s - 2 * log (1 + kv / s)) s / 2) :
    Sox = 1 / 2 + kv / (kv + s) := by
  subst eSox
  have hder : HasDerivAt (fun s ↦ log s - 2 * log (1 + kv / s)) _ s :=
    ((hasDerivAt_id' _).log (by positivity)).fun_sub (((((hasDerivAt_const _ kv).fun_div (hasDerivAt_id' _) (by positivity)).const_add 1).log (by positivity)).const_mul 2)
  rw [hder.deriv]
  field_simp
  ring

end SlopesOfHydroxidePressureOverRu
